import Mathlib

/-!
# Frozen-density embedding: a gradient identity and the local kinetic and exchange potentials

Frozen-density embedding splits the electron density into an active part ρ_A and a frozen part ρ_B, for example Li⁺ and a water ligand, with ρ = ρ_A + ρ_B. Atomic units are used.

The first theorem concerns the terms |∇n|²/n = 4|∇√n|², whose integral must be finite for an admissible density n. There ra and rb are ρ_A and ρ_B at a point, and x and y are their respective derivatives along one Cartesian coordinate.

In the second theorem, x and y are instead the local Fermi wave numbers k = (3π²ρ)^(1/3) and k_A = (3π²ρ_A)^(1/3) of a spin-unpolarised gas. The nonadditive parts of the embedding potential are taken as given: v_T = (x² − y²)/2 for Thomas–Fermi kinetic energy and v_x = −(x − y)/π for Dirac exchange.
-/

open Real

namespace FrozenDensityEmbeddingAGradientIdentity

/-- Where both densities and their derivatives x and y along one coordinate are positive, the gradient terms x²/ρ_A + y²/ρ_B of the parts, minus the term (x + y)²/ρ of the total density, equal (ρ_B x − ρ_A y)²/(ρ_A ρ_B ρ). -/
theorem gradient_terms_of_parts_minus_total_eq_weighted_square (x y ra rb : ℝ) (hx : 0 < x) (hy : 0 < y) (hra : 0 < ra) (hrb : 0 < rb) :
    x ^ 2 / ra + y ^ 2 / rb - (x + y) ^ 2 / (ra + rb) = (rb * x - ra * y) ^ 2 / (ra * rb * (ra + rb)) := by
  field_simp
  ring

/-- For positive Fermi wave numbers k and k_A, the sum of the nonadditive Thomas–Fermi and Dirac exchange potentials factorises as v_T + v_x = (k − k_A)[(k + k_A)/2 − 1/π]. -/
theorem thomas_fermi_plus_dirac_exchange_potential_factorises (x y : ℝ) (hx : 0 < x) (hy : 0 < y) :
    (x ^ 2 - y ^ 2) / 2 - (x - y) / π = (x - y) * ((x + y) / 2 - 1 / π) := by
  ring

end FrozenDensityEmbeddingAGradientIdentity
